import Mathlib

/-!
# Centre-of-mass separation and mass shifts of a free atom

A free, non-relativistic atom has a nucleus of mass M and electrons of mass m, interacting by Coulomb forces. The theorems are algebra and calculus steps behind its finite-mass correction, for one Cartesian component, with momenta treated as real numbers.

X0 and x1, x2, x3 are the laboratory coordinates of the nucleus and the electrons. For three electrons, Mt = M + 3m is the total mass, P the centre-of-mass momentum, and q1, q2, q3 the momenta conjugate to the relative coordinates xi−X0. The laboratory momenta are taken as M·P/Mt−q1−q2−q3 for the nucleus and m·P/Mt+qi for electron i; kinlab is their total kinetic energy. The reduced mass is mured = mM/(m+M). Replacing m by mured multiplies the clamped-nucleus energy by mured/m; this energy change is the normal mass shift.
-/

open Real

namespace CentreOfMassSeparationAndMass

/-- For the example two-electron function (x2 − x1)·exp(−(x1 − X0)² − 2(x2 − X0)²), the derivative with respect to the nuclear coordinate X0 is minus the sum of the derivatives with respect to the electron coordinates x1 and x2. -/
theorem nuclear_derivative_eq_neg_electron_derivatives_example (X0 x1 x2 : ℝ) :
    deriv (fun X0 ↦ (x2 - x1) * exp ((-(x1 - X0) ^ 2) - 2 * (x2 - X0) ^ 2)) X0 = (-deriv (fun x1 ↦ (x2 - x1) * exp ((-(x1 - X0) ^ 2) - 2 * (x2 - X0) ^ 2)) x1) - deriv (fun x2 ↦ (x2 - x1) * exp ((-(x1 - X0) ^ 2) - 2 * (x2 - X0) ^ 2)) x2 := by
  have hder1 : HasDerivAt (fun X0 ↦ (x2 - x1) * exp ((-(x1 - X0) ^ 2) - 2 * (x2 - X0) ^ 2)) _ X0 :=
    ((((hasDerivAt_id' _).const_sub x1).fun_pow 2).fun_neg.fun_sub ((((hasDerivAt_id' _).const_sub x2).fun_pow 2).const_mul 2)).exp.const_mul (x2 - x1)
  have hder2 : HasDerivAt (fun x1 ↦ (x2 - x1) * exp ((-(x1 - X0) ^ 2) - 2 * (x2 - X0) ^ 2)) _ x1 :=
    ((hasDerivAt_id' _).const_sub x2).fun_mul ((((hasDerivAt_id' _).sub_const X0).fun_pow 2).fun_neg.sub_const (2 * (x2 - X0) ^ 2)).exp
  have hder3 : HasDerivAt (fun x2 ↦ (x2 - x1) * exp ((-(x1 - X0) ^ 2) - 2 * (x2 - X0) ^ 2)) _ x2 :=
    ((hasDerivAt_id' _).sub_const x1).fun_mul (((((hasDerivAt_id' _).sub_const X0).fun_pow 2).const_mul 2).const_sub (-(x1 - X0) ^ 2)).exp
  rw [hder1.deriv, hder2.deriv, hder3.deriv]
  ring

/-- For a nucleus and three electrons, the sum of momentum times position in laboratory coordinates equals P times the centre-of-mass coordinate plus the sum of each qi times its relative coordinate xi − X0. -/
theorem momentum_position_sum_same_in_centre_of_mass_coordinates (m M P q1 q2 q3 X0 x1 x2 x3 Mt : ℝ) (hm : 0 < m) (hM : 0 < M) (eMt : Mt = M + 3 * m) :
    (M * P / Mt - q1 - q2 - q3) * X0 + (m * P / Mt + q1) * x1 + (m * P / Mt + q2) * x2 + (m * P / Mt + q3) * x3 = P * (M * X0 + m * (x1 + x2 + x3)) / Mt + q1 * (x1 - X0) + q2 * (x2 - X0) + q3 * (x3 - X0) := by
  subst eMt
  ring

/-- For a nucleus and three electrons, the laboratory kinetic energy is the sum of the centre-of-mass term P²/(2Mt), the electron terms qi²/(2m) and the nuclear recoil term (q1 + q2 + q3)²/(2M). -/
theorem kinetic_energy_separates_centre_of_mass (m M P q1 q2 q3 Mt kinlab : ℝ) (hm : 0 < m) (hM : 0 < M) (eMt : Mt = M + 3 * m)
    (ekinlab : kinlab = (M * P / Mt - q1 - q2 - q3) ^ 2 / (2 * M) + ((m * P / Mt + q1) ^ 2 + (m * P / Mt + q2) ^ 2 + (m * P / Mt + q3) ^ 2) / (2 * m)) :
    kinlab = P ^ 2 / (2 * Mt) + (q1 ^ 2 + q2 ^ 2 + q3 ^ 2) / (2 * m) + (q1 + q2 + q3) ^ 2 / (2 * M) := by
  subst ekinlab eMt
  field_simp
  ring

/-- For a nucleus and three electrons, the laboratory kinetic energy is the sum of the centre-of-mass term P²/(2Mt), the reduced-mass terms qi²/(2·mured) and the mass polarisation (q1·q2 + q1·q3 + q2·q3)/M. -/
theorem kinetic_energy_with_reduced_mass_and_mass_polarisation (m M P q1 q2 q3 Mt kinlab mured : ℝ) (hm : 0 < m) (hM : 0 < M) (eMt : Mt = M + 3 * m)
    (ekinlab : kinlab = (M * P / Mt - q1 - q2 - q3) ^ 2 / (2 * M) + ((m * P / Mt + q1) ^ 2 + (m * P / Mt + q2) ^ 2 + (m * P / Mt + q3) ^ 2) / (2 * m))
    (emured : mured = m * M / (m + M)) :
    kinlab = P ^ 2 / (2 * Mt) + (q1 ^ 2 + q2 ^ 2 + q3 ^ 2) / (2 * mured) + (q1 * q2 + q1 * q3 + q2 * q3) / M := by
  subst emured ekinlab eMt
  field_simp
  ring

/-- The factor mured/m − 1, which multiplies the clamped-nucleus energy in the normal mass shift, equals −m/(M + m). -/
theorem normal_mass_shift_factor (m M mured : ℝ) (hm : 0 < m) (hM : 0 < M) (emured : mured = m * M / (m + M)) :
    mured / m - 1 = (-m) / (M + m) := by
  subst emured
  field_simp
  ring

/-- The first-order magnitude m/M of the normal mass shift factor exceeds its exact magnitude m/(M + m) by m²/(M(M + m)). -/
theorem first_order_minus_exact_normal_shift_factor (m M : ℝ) (hm : 0 < m) (hM : 0 < M) :
    m / M - m / (M + m) = m ^ 2 / (M * (M + m)) := by
  field_simp
  ring

end CentreOfMassSeparationAndMass
